import Mathlib

/-!
# Double-gated p-channel JFET: reduced current and half-width

A uniformly doped p-type layer lies between two n⁺ gates tied together. Premises are abrupt depletion edges, a gradual channel, constant hole mobility and no gate current or contact resistance. The voltage V_P is the junction voltage that depletes the layer's full half-width. In the theorems, u is the built-in voltage plus the reverse gate voltage, divided by V_P, and v is the source-to-drain voltage divided by V_P. The reduced current is the current divided by G₀V_P, where G₀ is the conductance of the channel without depletion; up to saturation it is v − (2/3)[(u + v)^(3/2) − u^(3/2)]. Saturation is at v = 1 − u. The length b is the half-width of the p-type layer, and d is the half-width at which the channel closes at the same doping and gate voltage, so that u = (d/b)².
-/

open Real

namespace DoubleGatedPChannelJfetReduced

/-- The reduced saturation current 1/3 − u + (2/3)u^(3/2) equals (1 − √u)²(1 + 2√u)/3. -/
theorem reduced_saturation_current_factorization (u : ℝ) (hu : 0 < u) :
    1 / 3 - u + 2 / 3 * (√u) ^ 3 = (1 - √u) ^ 2 * (1 + 2 * √u) / 3 := by
  grind

/-- The derivative of the reduced current with respect to v at v = 0 is 1 − √u. -/
theorem reduced_drain_conductance_at_zero_drain_voltage (u : ℝ) (hu : 0 < u) :
    deriv (fun v ↦ v - 2 / 3 * ((√(u + v)) ^ 3 - (√u) ^ 3)) 0 = 1 - √u := by
  have hder : HasDerivAt (fun v ↦ v - 2 / 3 * ((√(u + v)) ^ 3 - (√u) ^ 3)) _ 0 :=
    (hasDerivAt_id' _).fun_sub ((((((hasDerivAt_id' _).const_add u).sqrt (by positivity)).fun_pow 3).sub_const ((√u) ^ 3)).const_mul (2 / 3))
  rw [hder.deriv]
  field_simp
  ring

/-- The cube of the half-width b times the reduced saturation current at u = (d/b)² equals (b − d)²(b + 2d)/3. -/
theorem saturation_current_half_width_factor (b d : ℝ) (hb : 0 < b) (hd : 0 < d) :
    b ^ 3 * (1 / 3 - (d / b) ^ 2 + 2 / 3 * (d / b) ^ 3) = (b - d) ^ 2 * (b + 2 * d) / 3 := by
  field_simp
  ring

/-- For the half-width dependence (b − d)²(b + 2d) of the saturation current, b times the derivative with respect to b at fixed d equals 3b(b + d)(b − d). -/
theorem half_width_mul_deriv_of_saturation_factor (b d : ℝ) (hb : 0 < b) (hd : 0 < d) :
    b * deriv (fun b ↦ (b - d) ^ 2 * (b + 2 * d)) b = 3 * b * (b + d) * (b - d) := by
  have hder : HasDerivAt (fun b ↦ (b - d) ^ 2 * (b + 2 * d)) _ b :=
    (((hasDerivAt_id' _).sub_const d).fun_pow 2).fun_mul ((hasDerivAt_id' _).add_const (2 * d))
  rw [hder.deriv]
  ring

end DoubleGatedPChannelJfetReduced
